import Mathlib

/-!
# Capillary filling of a dead-ended slit against trapped gas

A Newtonian melt (viscosity et, surface tension gm) enters a slit of height hh and length L by capillarity, in plane Poiseuille flow; tt is time. CC is the sum of the cosines of the two walls' contact angles, PP = gm·CC/hh the capillary pressure, and pp the ambient and reservoir pressure. The front is at z = x·L, so x is the filled fraction.

In a dead-ended slit, trapped isothermal ideal gas, initially at pp, has pressure pg. With gas-tight walls, pg = pp/(1−x), the front stalls at the fraction q = PP/(PP+pp), and 2x·dx/dτ = 1−(pp/PP)·x/(1−x), where τ = tt/t₀ and t₀ = 6·et·L²/(hh²·PP).

If one wall leaks gas in proportion to overpressure and unwetted area, the remaining gas fraction N = pg·(1−x)/pp changes at the rate −(1−x)(pg−pp)/(pp·tg). The venting time tg is hh divided by that wall's permeance.
-/

open Real

namespace CapillaryFillingOfADeadEnded

/-- For tt > 0, the front position z = √(gm·hh·CC·tt/(6·et)) satisfies the equation of motion of an open-ended slit: its speed is hh²/(12·et) times the capillary pressure gm·CC/hh, divided by z. -/
theorem sqrt_law_solves_open_slit_equation (hh et gm tt CC : ℝ) (hhh : 0 < hh) (het : 0 < et) (hgm : 0 < gm) (htt : 0 < tt)
    (hCC : 0 < CC) :
    deriv (fun tt ↦ √(gm * hh * CC * tt / (6 * et))) tt = hh ^ 2 / (12 * et) * (gm * CC / hh) / √(gm * hh * CC * tt / (6 * et)) := by
  have hder : HasDerivAt (fun tt ↦ √(gm * hh * CC * tt / (6 * et))) _ tt :=
    (((hasDerivAt_id' _).const_mul (gm * hh * CC)).div_const (6 * et)).sqrt (by positivity)
  rw [hder.deriv]
  field_simp
  ring

/-- With the stall fraction q = PP/(PP+pp), the ratio (1−q)/q equals the ratio pp/PP of ambient to capillary pressure. -/
theorem pressure_ratio_from_stall_fraction (PP pp : ℝ) (hPP : 0 < PP) (hpp : 0 < pp) :
    (1 - PP / (PP + pp)) / (PP / (PP + pp)) = pp / PP := by
  field_simp
  ring

/-- In the gas-tight slit, the capillary pressure less the gas overpressure, in units of PP, is 1−((1−q)/q)·x/(1−x). This equals (q−x)/(q(1−x)). -/
theorem net_driving_pressure_as_single_fraction (x q : ℝ) (hx : 0 < x) (hq : 0 < q) (hne : 1 - x ≠ 0) (hne1 : q * (1 - x) ≠ 0) :
    1 - (1 - q) / q * x / (1 - x) = (q - x) / (q * (1 - x)) := by
  field_simp
  ring

/-- For x ≠ q, the inverse front speed dτ/dx = 2q·x(1−x)/(q−x) of the gas-tight slit equals 2q·[x−(1−q)+q(1−q)/(q−x)]. -/
theorem inverse_front_speed_partial_fractions (x q : ℝ) (hx : 0 < x) (hq : 0 < q) (hne : q - x ≠ 0) :
    2 * q * x * (1 - x) / (q - x) = 2 * q * (x - (1 - q) + q * (1 - q) / (q - x)) := by
  field_simp
  ring

/-- The derivative with respect to x of the dimensionless front speed dx/dτ = (q−x)/(2q·x(1−x)), taken at the stall position x = q, is −1/(2q²(1−q)). -/
theorem front_speed_slope_at_stall (q : ℝ) (hq : 0 < q) (hne : 2 * q * q * (1 - q) ≠ 0) (hne1 : 2 * q ^ 2 * (1 - q) ≠ 0) :
    deriv (fun x ↦ (q - x) / (2 * q * x * (1 - x))) q = (-1) / (2 * q ^ 2 * (1 - q)) := by
  have hder : HasDerivAt (fun x ↦ (q - x) / (2 * q * x * (1 - x))) _ q :=
    ((hasDerivAt_id' _).const_sub q).fun_div (((hasDerivAt_id' _).const_mul (2 * q)).fun_mul ((hasDerivAt_id' _).const_sub 1)) (by positivity)
  rw [hder.deriv]
  grind

/-- The free energy per unit volume of the gas-tight slit, pp·(−ln(1−x)−x)−PP·x, is the net work of compressing the gas less the energy released by wetting. Its derivative with respect to x is the gas overpressure pp·x/(1−x) minus the capillary pressure PP. -/
theorem free_energy_derivative_eq_overpressure_sub_capillary_pressure (PP pp x : ℝ) (hPP : 0 < PP) (hpp : 0 < pp) (hx : 0 < x) (hne : 1 - x ≠ 0) :
    deriv (fun x ↦ pp * ((-log (1 - x)) - x) - PP * x) x = pp * x / (1 - x) - PP := by
  have hder : HasDerivAt (fun x ↦ pp * ((-log (1 - x)) - x) - PP * x) _ x :=
    (((((hasDerivAt_id' _).const_sub 1).log hne).fun_neg.fun_sub (hasDerivAt_id' _)).const_mul pp).fun_sub ((hasDerivAt_id' _).const_mul PP)
  rw [hder.deriv]
  field_simp
  ring

/-- With a leaking wall, the rate of change −(1−x)(pg−pp)/(pp·tg) of the remaining gas fraction N = pg·(1−x)/pp equals −(N/tg)(1−pp/pg). -/
theorem leak_rate_in_terms_of_remaining_gas_fraction (pp pg tg x : ℝ) (hpp : 0 < pp) (hpg : 0 < pg) (htg : 0 < tg) (hx : 0 < x) :
    (-(1 - x)) * (pg - pp) / (pp * tg) = (-(pg * (1 - x) / pp)) / tg * (1 - pp / pg) := by
  field_simp

/-- The function N = exp(−q·tt/tg), with q = PP/(PP+pp), has the time derivative −(N/tg)(1−pp/(pp+PP)). It thus solves the leak equation with the gas pressure held at the stall value pp+PP. -/
theorem exponential_solves_leak_equation_at_stall_pressure (tt PP pp tg : ℝ) (htt : 0 < tt) (hPP : 0 < PP) (hpp : 0 < pp) (htg : 0 < tg) :
    deriv (fun tt ↦ exp ((-PP) / (PP + pp) * tt / tg)) tt = (-exp ((-PP) / (PP + pp) * tt / tg)) / tg * (1 - pp / (pp + PP)) := by
  have hder : HasDerivAt (fun tt ↦ exp ((-PP) / (PP + pp) * tt / tg)) _ tt :=
    (((hasDerivAt_id' _).const_mul ((-PP) / (PP + pp))).div_const tg).exp
  rw [hder.deriv]
  field_simp
  ring

end CapillaryFillingOfADeadEnded
